# Three Minima and a Lower Bound on the Pseudorotation Barrier in the Quadratic E ⊗ e Jahn–Teller Model

In a molecule or crystal defect of trigonal or cubic symmetry, let x and y be the coordinates of a doubly degenerate vibration, K its force constant, and F and G its linear and quadratic vibronic couplings to an orbitally twofold degenerate electronic state. At fixed nuclei, to second order in x and y, without spin–orbit coupling, and in a suitable real electronic basis that does not depend on x and y, the Hamiltonian is the elastic energy K(x² + y²)/2 times the identity, plus the matrix [[a, b], [b, −a]] with a = Fx + G(x² − y²) and b = Fy − 2Gxy.

In Lean 4 with Mathlib:

```lean
import Mathlib

open Matrix

namespace QuadraticJahnTeller

noncomputable section

/-- Diagonal vibronic coupling, with linear constant `F` and quadratic constant `G`. -/
def couplingA (F G x y : ℝ) : ℝ := F * x + G * (x ^ 2 - y ^ 2)

/-- Off-diagonal vibronic coupling, with linear constant `F` and quadratic constant `G`. -/
def couplingB (F G x y : ℝ) : ℝ := F * y - 2 * G * x * y

/-- The E x e Hamiltonian at fixed nuclei: elastic energy plus vibronic coupling. -/
def vibronicMatrix (K F G x y : ℝ) : Matrix (Fin 2) (Fin 2) ℝ :=
  (K * (x ^ 2 + y ^ 2) / 2) • (1 : Matrix (Fin 2) (Fin 2) ℝ) +
    !![couplingA F G x y, couplingB F G x y; couplingB F G x y, -couplingA F G x y]

/-- The lower adiabatic potential energy surface. -/
def lowerSheet (K F G x y : ℝ) : ℝ :=
  K * (x ^ 2 + y ^ 2) / 2 - √(couplingA F G x y ^ 2 + couplingB F G x y ^ 2)

/-- Three points at distance `|F / (K - 2G)|` from the origin, 120 degrees apart,
for `K ≠ 2G` and `F ≠ 0`. -/
def wells (K F G : ℝ) : Set (ℝ × ℝ) :=
  {(F / (K - 2 * G), 0),
   (-(F / (K - 2 * G)) / 2, √3 / 2 * (F / (K - 2 * G))),
   (-(F / (K - 2 * G)) / 2, -(√3 / 2 * (F / (K - 2 * G))))}

/-- The lower sheet is the least eigenvalue of the vibronic Hamiltonian. -/
theorem lowerSheet_isLeast (K F G x y : ℝ) :
    IsLeast {E : ℝ | ∃ v : Fin 2 → ℝ, v ≠ 0 ∧ vibronicMatrix K F G x y *ᵥ v = E • v}
      (lowerSheet K F G x y) := by
  unfold lowerSheet vibronicMatrix
  generalize couplingA F G x y = a
  generalize couplingB F G x y = b
  generalize K * (x ^ 2 + y ^ 2) / 2 = U
  -- the eigenvalue equation in components
  have key : ∀ (E : ℝ) (v : Fin 2 → ℝ),
      (U • (1 : Matrix (Fin 2) (Fin 2) ℝ) + !![a, b; b, -a]) *ᵥ v = E • v ↔
        (U * v 0 + (a * v 0 + b * v 1) = E * v 0 ∧
          U * v 1 + (b * v 0 - a * v 1) = E * v 1) := by
    intro E v
    have e0 : ((U • (1 : Matrix (Fin 2) (Fin 2) ℝ) + !![a, b; b, -a]) *ᵥ v) 0 =
        U * v 0 + (a * v 0 + b * v 1) := by
      simp [Matrix.mulVec, dotProduct, Fin.sum_univ_two]
      ring
    have e1 : ((U • (1 : Matrix (Fin 2) (Fin 2) ℝ) + !![a, b; b, -a]) *ᵥ v) 1 =
        U * v 1 + (b * v 0 - a * v 1) := by
      simp [Matrix.mulVec, dotProduct, Fin.sum_univ_two]
      ring
    simp only [funext_iff, Fin.forall_fin_two, e0, e1, Pi.smul_apply, smul_eq_mul]
  have hs := Real.sq_sqrt (show 0 ≤ a ^ 2 + b ^ 2 by positivity)
  constructor
  · by_cases h : b = 0 ∧ a + √(a ^ 2 + b ^ 2) = 0
    · refine ⟨![1, 0], fun hv => one_ne_zero (congrFun hv 0 : (1 : ℝ) = 0), ?_⟩
      rw [key]
      simp only [Matrix.cons_val_zero, Matrix.cons_val_one]
      exact ⟨by linear_combination h.2, by linear_combination h.1⟩
    · refine ⟨![b, -(a + √(a ^ 2 + b ^ 2))], fun hv => h ?_, ?_⟩
      · have h0 : b = 0 := congrFun hv 0
        have h1 : -(a + √(a ^ 2 + b ^ 2)) = 0 := congrFun hv 1
        exact ⟨h0, neg_eq_zero.mp h1⟩
      · rw [key]
        simp only [Matrix.cons_val_zero, Matrix.cons_val_one]
        exact ⟨by ring, by linear_combination -hs⟩
  · rintro E ⟨v, hv, h⟩
    obtain ⟨h0, h1⟩ := (key E v).mp h
    -- every eigenvalue solves the secular equation
    have hE : (E - U) ^ 2 = a ^ 2 + b ^ 2 := by
      by_contra hne
      have e0 : ((E - U) ^ 2 - (a ^ 2 + b ^ 2)) * v 0 = 0 := by
        linear_combination (-(E - U) - a) * h0 - b * h1
      have e1 : ((E - U) ^ 2 - (a ^ 2 + b ^ 2)) * v 1 = 0 := by
        linear_combination (-(E - U) + a) * h1 - b * h0
      apply hv
      ext i
      fin_cases i
      · exact (mul_eq_zero.mp e0).resolve_left (sub_ne_zero.mpr hne)
      · exact (mul_eq_zero.mp e1).resolve_left (sub_ne_zero.mpr hne)
    linarith [neg_abs_le (E - U), Real.abs_le_sqrt hE.le]

/-- The squared half-splitting of the sheets is isotropic up to one threefold term,
proportional to `F * G`. -/
theorem splitting_sq (F G x y : ℝ) :
    couplingA F G x y ^ 2 + couplingB F G x y ^ 2 =
      F ^ 2 * (x ^ 2 + y ^ 2) + G ^ 2 * (x ^ 2 + y ^ 2) ^ 2
        + 2 * F * G * (x ^ 3 - 3 * x * y ^ 2) := by
  unfold couplingA couplingB
  ring

/-- For nonnegative couplings, warping confines the lower sheet at distance `r` from the
origin between two radial curves. -/
theorem warping_band {K F G x y r : ℝ} (hF : 0 ≤ F) (hG : 0 ≤ G) (hr : 0 ≤ r)
    (h : x ^ 2 + y ^ 2 = r ^ 2) :
    K * r ^ 2 / 2 - (F * r + G * r ^ 2) ≤ lowerSheet K F G x y ∧
      lowerSheet K F G x y ≤ K * r ^ 2 / 2 - |F * r - G * r ^ 2| := by
  have h6 : (x ^ 3 - 3 * x * y ^ 2) ^ 2 ≤ (r ^ 3) ^ 2 := by
    have e : (x ^ 3 - 3 * x * y ^ 2) ^ 2 + (3 * x ^ 2 * y - y ^ 3) ^ 2
        = (x ^ 2 + y ^ 2) ^ 3 := by ring
    rw [h] at e
    nlinarith [sq_nonneg (3 * x ^ 2 * y - y ^ 3)]
  have h3 := abs_le_of_sq_le_sq' h6 (by positivity)
  have hs := splitting_sq F G x y
  rw [h] at hs
  have hFG : 0 ≤ F * G := mul_nonneg hF hG
  constructor
  · have : √(couplingA F G x y ^ 2 + couplingB F G x y ^ 2) ≤ F * r + G * r ^ 2 :=
      Real.sqrt_le_iff.mpr ⟨by positivity, by
        rw [hs]; nlinarith [mul_le_mul_of_nonneg_left h3.2 hFG]⟩
    unfold lowerSheet
    rw [h]
    linarith
  · have : |F * r - G * r ^ 2| ≤ √(couplingA F G x y ^ 2 + couplingB F G x y ^ 2) :=
      Real.abs_le_sqrt (by rw [hs]; nlinarith [mul_le_mul_of_nonneg_left h3.1 hFG])
    unfold lowerSheet
    rw [h]
    linarith

/-- For `F, G > 0` and `K > 2G` the global minimum of the lower sheet is
`-F² / (2(K - 2G))`, attained exactly at the three wells. -/
theorem global_minimum {K F G : ℝ} (hF : 0 < F) (hG : 0 < G) (hK : 2 * G < K) :
    (∀ x y, -F ^ 2 / (2 * (K - 2 * G)) ≤ lowerSheet K F G x y) ∧
      {q : ℝ × ℝ | lowerSheet K F G q.1 q.2 = -F ^ 2 / (2 * (K - 2 * G))} = wells K F G ∧
      (wells K F G).ncard = 3 := by
  have hD : 0 < K - 2 * G := by linarith
  obtain ⟨ρ, hρ⟩ : ∃ ρ, ρ = F / (K - 2 * G) := ⟨_, rfl⟩
  have hρ0 : 0 < ρ := by rw [hρ]; exact div_pos hF hD
  have hρF : ρ * (K - 2 * G) = F := by rw [hρ]; exact div_mul_cancel₀ F hD.ne'
  have hE0 : -F ^ 2 / (2 * (K - 2 * G)) = -((K - 2 * G) * ρ ^ 2 / 2) := by
    rw [div_eq_iff (mul_pos two_pos hD).ne']
    linear_combination (ρ * (K - 2 * G) + F) * hρF
  have h3 : √3 ^ 2 = (3 : ℝ) := Real.sq_sqrt (by norm_num)
  -- complete the square in the radius
  have key : ∀ x y, ∃ r, x ^ 2 + y ^ 2 = r ^ 2 ∧
      -((K - 2 * G) * ρ ^ 2 / 2) + (K - 2 * G) / 2 * (r - ρ) ^ 2 ≤ lowerSheet K F G x y := by
    intro x y
    have hr : x ^ 2 + y ^ 2 = √(x ^ 2 + y ^ 2) ^ 2 := (Real.sq_sqrt (by positivity)).symm
    refine ⟨√(x ^ 2 + y ^ 2), hr, ?_⟩
    have hb := (warping_band (K := K) hF.le hG.le (Real.sqrt_nonneg _) hr).1
    refine le_trans (le_of_eq ?_) hb
    linear_combination -√(x ^ 2 + y ^ 2) * hρF
  have back : ∀ x y, x ^ 2 + y ^ 2 = ρ ^ 2 → x ^ 3 - 3 * x * y ^ 2 = ρ ^ 3 →
      lowerSheet K F G x y = -((K - 2 * G) * ρ ^ 2 / 2) := by
    intro x y h2 hc
    unfold lowerSheet
    rw [splitting_sq, h2, hc, show F ^ 2 * ρ ^ 2 + G ^ 2 * (ρ ^ 2) ^ 2 + 2 * F * G * ρ ^ 3
      = (F * ρ + G * ρ ^ 2) ^ 2 by ring, Real.sqrt_sq (by positivity)]
    linear_combination ρ * hρF
  rw [hE0]
  unfold wells
  rw [← hρ]
  refine ⟨fun x y => ?_, ?_, ?_⟩
  · obtain ⟨r, -, hr⟩ := key x y
    have : 0 ≤ (K - 2 * G) / 2 * (r - ρ) ^ 2 := by positivity
    linarith
  · ext ⟨x, y⟩
    simp only [Set.mem_ofPred_eq, Set.mem_insert_iff, Set.mem_singleton_iff, Prod.mk.injEq]
    constructor
    · intro hE
      obtain ⟨r, h2, hr⟩ := key x y
      have hrρ : r = ρ := by
        by_contra hne
        have hne' : r - ρ ≠ 0 := sub_ne_zero.mpr hne
        have : 0 < (K - 2 * G) / 2 * (r - ρ) ^ 2 := by positivity
        linarith
      rw [hrρ] at h2
      have hs : √(couplingA F G x y ^ 2 + couplingB F G x y ^ 2) = F * ρ + G * ρ ^ 2 := by
        unfold lowerSheet at hE
        rw [h2] at hE
        linear_combination hE + ρ * hρF - 2 * (hE - hE) - 2 * hE + 0 * hρF
      have hS := Real.sq_sqrt
        (show 0 ≤ couplingA F G x y ^ 2 + couplingB F G x y ^ 2 by positivity)
      rw [hs, splitting_sq, h2] at hS
      have hc : x ^ 3 - 3 * x * y ^ 2 = ρ ^ 3 :=
        mul_left_cancel₀ (show 2 * F * G ≠ 0 by positivity) (by linear_combination -hS)
      -- the angular condition is a cubic with a double root
      have hfac : (x - ρ) * (2 * x + ρ) ^ 2 = 0 := by linear_combination hc + 3 * x * h2
      rcases mul_eq_zero.mp hfac with hx | hx
      · have hy : y ^ 2 = 0 := by linear_combination h2 - (x + ρ) * hx
        exact Or.inl ⟨sub_eq_zero.mp hx, pow_eq_zero_iff two_ne_zero |>.mp hy⟩
      · have hx' : 2 * x + ρ = 0 := pow_eq_zero_iff two_ne_zero |>.mp hx
        have hy : (y - √3 / 2 * ρ) * (y + √3 / 2 * ρ) = 0 := by
          linear_combination h2 - (2 * x - ρ) / 4 * hx' - ρ ^ 2 / 4 * h3
        rcases mul_eq_zero.mp hy with hy | hy
        · exact Or.inr (Or.inl ⟨by linarith, by linarith⟩)
        · exact Or.inr (Or.inr ⟨by linarith, by linarith⟩)
    · rintro (⟨rfl, rfl⟩ | ⟨rfl, rfl⟩ | ⟨rfl, rfl⟩)
      · exact back _ _ (by ring) (by ring)
      · exact back _ _ (by linear_combination ρ ^ 2 / 4 * h3)
          (by linear_combination 3 * ρ ^ 3 / 8 * h3)
      · exact back _ _ (by linear_combination ρ ^ 2 / 4 * h3)
          (by linear_combination 3 * ρ ^ 3 / 8 * h3)
  · have hp : 0 < √3 / 2 * ρ := by positivity
    refine Set.ncard_eq_three.mpr ⟨_, _, _, fun h => ?_, fun h => ?_, fun h => ?_, rfl⟩
    · have h1 : ρ = -ρ / 2 := congrArg Prod.fst h
      linarith
    · have h1 : ρ = -ρ / 2 := congrArg Prod.fst h
      linarith
    · have h1 : √3 / 2 * ρ = -(√3 / 2 * ρ) := congrArg Prod.snd h
      linarith

/-- Where `x² + y² = r²` and the threefold term `x³ - 3xy²` equals `-r³`, the lower sheet
is an explicit function of `r`. -/
theorem ridge_energy {K F G x y r : ℝ} (h : x ^ 2 + y ^ 2 = r ^ 2)
    (hc : x ^ 3 - 3 * x * y ^ 2 = -r ^ 3) :
    lowerSheet K F G x y = K * r ^ 2 / 2 - |F * r - G * r ^ 2| := by
  unfold lowerSheet
  rw [splitting_sq, h, hc, ← Real.sqrt_sq_eq_abs]
  congr 2
  ring

/-- For `F, G > 0` and `K > 2G`, the energy on the three rays where `x³ - 3xy² = -r³`, with
`r` the distance from the origin, is at least `-F² / (2(K + 2G))`. -/
theorem ridge_ge {K F G x y r : ℝ} (hF : 0 < F) (hG : 0 < G) (hK : 2 * G < K) (hr : 0 ≤ r)
    (h : x ^ 2 + y ^ 2 = r ^ 2) (hc : x ^ 3 - 3 * x * y ^ 2 = -r ^ 3) :
    -F ^ 2 / (2 * (K + 2 * G)) ≤ lowerSheet K F G x y := by
  have hD : 0 < 2 * (K + 2 * G) := by linarith
  rw [ridge_energy h hc]
  rcases le_total 0 (F * r - G * r ^ 2) with hs | hs
  · rw [abs_of_nonneg hs, div_le_iff₀ hD]
    nlinarith [sq_nonneg ((K + 2 * G) * r - F)]
  · rw [abs_of_nonpos hs]
    have h1 : -F ^ 2 / (2 * (K + 2 * G)) ≤ 0 :=
      div_nonpos_of_nonpos_of_nonneg (by nlinarith [sq_nonneg F]) hD.le
    nlinarith [mul_nonneg (sub_nonneg.mpr hK.le) (sq_nonneg r), mul_nonneg hF.le hr]

/-- For `F, G > 0` and `K > 2G`, the minimum along the negative x axis is
`-F² / (2(K + 2G))`, attained only at `x = -F / (K + 2G)`. -/
theorem negative_axis_minimum {K F G x : ℝ} (hF : 0 < F) (hG : 0 < G) (hK : 2 * G < K)
    (hx : x ≤ 0) :
    -F ^ 2 / (2 * (K + 2 * G)) ≤ lowerSheet K F G x 0 ∧
      (lowerSheet K F G x 0 = -F ^ 2 / (2 * (K + 2 * G)) ↔ x = -F / (K + 2 * G)) := by
  have hD : 0 < K + 2 * G := by linarith
  have hD2 : 0 < 2 * (K + 2 * G) := by linarith
  have h : x ^ 2 + (0 : ℝ) ^ 2 = (-x) ^ 2 := by ring
  have hc : x ^ 3 - 3 * x * (0 : ℝ) ^ 2 = -(-x) ^ 3 := by ring
  have hge := ridge_ge hF hG hK (neg_nonneg.mpr hx) h hc
  refine ⟨hge, fun hE => ?_, fun hE => le_antisymm ?_ hge⟩
  · rw [ridge_energy h hc] at hE
    rcases le_total 0 (F * -x - G * (-x) ^ 2) with hs | hs
    · rw [abs_of_nonneg hs, eq_div_iff hD2.ne'] at hE
      have hsq : ((K + 2 * G) * x + F) ^ 2 = 0 := by linear_combination hE
      have h0 := (pow_eq_zero_iff two_ne_zero).mp hsq
      rw [eq_div_iff hD.ne']
      linarith
    · -- beyond the outer intersection the energy is not negative
      rw [abs_of_nonpos hs] at hE
      have h1 : -F ^ 2 / (2 * (K + 2 * G)) < 0 :=
        div_neg_of_neg_of_pos (neg_lt_zero.mpr (pow_pos hF 2)) hD2
      nlinarith [mul_nonneg (sub_nonneg.mpr hK.le) (sq_nonneg x),
        mul_nonneg hF.le (neg_nonneg.mpr hx)]
  · rw [eq_div_iff hD.ne'] at hE
    rw [ridge_energy h hc]
    have e : K * (-x) ^ 2 / 2 - (F * -x - G * (-x) ^ 2) = -F ^ 2 / (2 * (K + 2 * G)) := by
      rw [eq_div_iff hD2.ne']
      linear_combination ((K + 2 * G) * x + F) * hE
    linarith [le_abs_self (F * -x - G * (-x) ^ 2)]

/-- For positive `K, F, G`, the energy on the circle of radius `F / (K + 2G)` about the
origin nowhere exceeds `-F² / (2(K + 2G))`. -/
theorem circle_le_barrier {K F G x y : ℝ} (hF : 0 < F) (hG : 0 < G) (hK : 0 < K)
    (h : x ^ 2 + y ^ 2 = (F / (K + 2 * G)) ^ 2) :
    lowerSheet K F G x y ≤ -F ^ 2 / (2 * (K + 2 * G)) := by
  have hD : 0 < K + 2 * G := by linarith
  have hb := (warping_band (K := K) hF.le hG.le (div_pos hF hD).le h).2
  have hr : F / (K + 2 * G) * (K + 2 * G) = F := div_mul_cancel₀ F hD.ne'
  generalize F / (K + 2 * G) = r at hb hr
  have e : K * r ^ 2 / 2 - (F * r - G * r ^ 2) = -F ^ 2 / (2 * (K + 2 * G)) := by
    rw [eq_div_iff (mul_pos two_pos hD).ne']
    linear_combination ((K + 2 * G) * r - F) * hr
  linarith [le_abs_self (F * r - G * r ^ 2)]

/-- For `F, G > 0` and `K > 2G`, every continuous path between two different wells
somewhere reaches an energy of at least `-F² / (2(K + 2G))`. -/
theorem pseudorotation_barrier {K F G : ℝ} (hF : 0 < F) (hG : 0 < G) (hK : 2 * G < K)
    {p : ℝ → ℝ × ℝ} (hp : ContinuousOn p (Set.Icc 0 1))
    (h0 : p 0 ∈ wells K F G) (h1 : p 1 ∈ wells K F G) (hne : p 0 ≠ p 1) :
    ∃ t ∈ Set.Icc (0 : ℝ) 1,
      -F ^ 2 / (2 * (K + 2 * G)) ≤ lowerSheet K F G (p t).1 (p t).2 := by
  have hs : 0 < √(3 : ℝ) := by positivity
  have h3 : √3 ^ 2 = (3 : ℝ) := Real.sq_sqrt (by norm_num)
  have m0 : (0 : ℝ) ∈ Set.Icc (0 : ℝ) 1 := by simp
  have m1 : (1 : ℝ) ∈ Set.Icc (0 : ℝ) 1 := by simp
  -- a function that changes sign along the path and vanishes only on ridges suffices
  have cross : ∀ f : ℝ × ℝ → ℝ, Continuous f →
      (∀ q, f q = 0 → -F ^ 2 / (2 * (K + 2 * G)) ≤ lowerSheet K F G q.1 q.2) →
      ((f (p 0) ≤ 0 ∧ 0 ≤ f (p 1)) ∨ (f (p 1) ≤ 0 ∧ 0 ≤ f (p 0))) →
      ∃ t ∈ Set.Icc (0 : ℝ) 1,
        -F ^ 2 / (2 * (K + 2 * G)) ≤ lowerSheet K F G (p t).1 (p t).2 := by
    intro f hf hz hsign
    rcases hsign with h | h
    · obtain ⟨t, ht, e⟩ :=
        isPreconnected_Icc.intermediate_value m0 m1 (hf.comp_continuousOn hp) h
      exact ⟨t, ht, hz _ e⟩
    · obtain ⟨t, ht, e⟩ :=
        isPreconnected_Icc.intermediate_value m1 m0 (hf.comp_continuousOn hp) h
      exact ⟨t, ht, hz _ e⟩
  have ray : ∀ x y : ℝ, 0 ≤ x → y ^ 2 = 3 * x ^ 2 →
      -F ^ 2 / (2 * (K + 2 * G)) ≤ lowerSheet K F G x y := fun x y hx hy =>
    ridge_ge (r := 2 * x) hF hG hK (by linarith) (by linear_combination hy)
      (by linear_combination -3 * x * hy)
  -- the sector around the first well
  have c1 := cross (fun q => √3 * q.1 - |q.2|)
    ((continuous_const.mul continuous_fst).sub continuous_snd.abs) (by
      rintro ⟨x, y⟩ hq
      have hq' : |y| = √3 * x := (sub_eq_zero.mp hq).symm
      refine ray x y ((mul_nonneg_iff_of_pos_left hs).mp (hq' ▸ abs_nonneg y)) ?_
      rw [← sq_abs y, hq', mul_pow, h3])
  -- the sector around the second well
  have c2 := cross (fun q => min q.2 (q.2 - √3 * q.1))
    (continuous_snd.min (continuous_snd.sub (continuous_const.mul continuous_fst))) (by
      rintro ⟨x, y⟩ hq
      have hq' : min y (y - √3 * x) = 0 := hq
      have hl := min_le_left y (y - √3 * x)
      have hr := min_le_right y (y - √3 * x)
      rcases min_choice y (y - √3 * x) with h | h
      · have hy : y = 0 := h.symm.trans hq'
        have hx : 0 ≤ -x := (mul_nonneg_iff_of_pos_left hs).mp (by linarith)
        exact ridge_ge hF hG hK hx (by linear_combination y * hy)
          (by linear_combination -3 * x * y * hy)
      · have hy : y - √3 * x = 0 := h.symm.trans hq'
        exact ray x y ((mul_nonneg_iff_of_pos_left hs).mp (by linarith))
          (by linear_combination (y + √3 * x) * hy + x ^ 2 * h3))
  have hρ : 0 < F / (K - 2 * G) := div_pos hF (by linarith)
  unfold wells at h0 h1
  generalize F / (K - 2 * G) = ρ at h0 h1 hρ
  have hm : 0 < √3 * ρ := mul_pos hs hρ
  have s1 : 0 ≤ √3 * ρ - |(0 : ℝ)| := by rw [abs_zero]; linarith
  have s2 : √3 * (-ρ / 2) - |√3 / 2 * ρ| ≤ 0 := by linarith [abs_nonneg (√3 / 2 * ρ)]
  have s3 : √3 * (-ρ / 2) - |-(√3 / 2 * ρ)| ≤ 0 := by
    linarith [abs_nonneg (-(√3 / 2 * ρ))]
  have t2 : 0 ≤ min (√3 / 2 * ρ) (√3 / 2 * ρ - √3 * (-ρ / 2)) :=
    le_min (by linarith) (by linarith)
  have t3 : min (-(√3 / 2 * ρ)) (-(√3 / 2 * ρ) - √3 * (-ρ / 2)) ≤ 0 :=
    (min_le_left _ _).trans (by linarith)
  simp only [Set.mem_insert_iff, Set.mem_singleton_iff] at h0 h1
  rcases h0 with h0 | h0 | h0 <;> rcases h1 with h1 | h1 | h1 <;> rw [h0, h1] at c1 c2
  · exact absurd (h0.trans h1.symm) hne
  · exact c1 (Or.inr ⟨s2, s1⟩)
  · exact c1 (Or.inr ⟨s3, s1⟩)
  · exact c1 (Or.inl ⟨s2, s1⟩)
  · exact absurd (h0.trans h1.symm) hne
  · exact c2 (Or.inr ⟨t3, t2⟩)
  · exact c1 (Or.inl ⟨s3, s1⟩)
  · exact c2 (Or.inl ⟨t3, t2⟩)
  · exact absurd (h0.trans h1.symm) hne

end

end QuadraticJahnTeller
```

```lean
#print axioms QuadraticJahnTeller.global_minimum
#print axioms QuadraticJahnTeller.negative_axis_minimum
#print axioms QuadraticJahnTeller.circle_le_barrier
#print axioms QuadraticJahnTeller.pseudorotation_barrier
```

```
'QuadraticJahnTeller.global_minimum' depends on axioms: [propext, Classical.choice, Quot.sound]
'QuadraticJahnTeller.negative_axis_minimum' depends on axioms: [propext, Classical.choice, Quot.sound]
'QuadraticJahnTeller.circle_le_barrier' depends on axioms: [propext, Classical.choice, Quot.sound]
'QuadraticJahnTeller.pseudorotation_barrier' depends on axioms: [propext, Classical.choice, Quot.sound]
```

## The surface and its parameters

`vibronicMatrix` is the Hamiltonian H described at the start, and `lowerSheet` is K(x² + y²)/2 − √(a² + b²). `lowerSheet_isLeast` identifies the latter as the least E admitting a nonzero real v with Hv = Ev. An eigenvector is (b, −(a + √(a² + b²))), or (1, 0) if that vanishes. Conversely, the two component equations force (E − K(x² + y²)/2)² = a² + b².

The main results assume F, G > 0, which puts one well on the positive x axis, and K > 2G: the elastic stiffness outweighs the quadratic softening. For K ≤ 2G the energy is unbounded below along that axis.

The model gives the potential energy surface for one doubly degenerate mode, truncated at quadratic coupling; nuclear kinetic energy and tunnelling are absent.

## Three wells

Write r² = x² + y² with r ≥ 0, and c = x³ − 3xy². Expanding (`splitting_sq`) gives

a² + b² = F²r² + G²r⁴ + 2FGc.

Since c² + (3x²y − y³)² = r⁶, we have |c| ≤ r³, so √(a² + b²) lies between |Fr − Gr²| and Fr + Gr² (`warping_band`). With ρ = F/(K − 2G), the energy E of the lower sheet satisfies

E ≥ Kr²/2 − Fr − Gr² = (K − 2G)(r − ρ)²/2 − F²/(2(K − 2G)).

Equality requires r = ρ and c = ρ³. Substituting y² = ρ² − x² turns the second condition into

(x − ρ)(2x + ρ)² = 0,

so the minimisers are (ρ, 0) and (−ρ/2, ±√3ρ/2). `global_minimum` states the bound, the equality of the minimiser set with `wells`, and its cardinality, three. In the proof, `key` completes the square, `hfac` is the cubic, and `back` checks the three points.

## Ridges between the wells

On the three rays with c = −r³, which include the negative x axis, `ridge_energy` gives E = Kr²/2 − |Fr − Gr²|. For r ≤ F/G this is

E = (K + 2G)(r − F/(K + 2G))²/2 − F²/(2(K + 2G)),

and for r > F/G it is (K − 2G)r²/2 + Fr > 0. Hence E ≥ −F²/(2(K + 2G)) on all three rays (`ridge_ge`, which splits on the sign inside the absolute value). On the negative x axis equality holds only at x = −F/(K + 2G) (`negative_axis_minimum`). By the upper bound in `warping_band`, no point on the circle about the origin through it has higher energy (`circle_le_barrier`).

The rays divide the plane into three sectors with one well in each. `pseudorotation_barrier` takes a path `p`, continuous on [0, 1], between different wells. One of the functions √3x − |y| and min(y, y − √3x) has opposite signs at its ends, and both vanish only on the rays. By the intermediate value theorem (`cross`), the path meets a ray and reaches at least −F²/(2(K + 2G)), which lies above the wells by

2F²G/(K² − 4G²).

This is the exact barrier, although no theorem above states it as such: a path that runs straight in from one well to the circle of radius F/(K + 2G), along the circle, and straight out to another well never rises above −F²/(2(K + 2G)).
